import Mathlib

/-!
# Potential steps and fields in a SiO₂/HfO₂/SiO₂ stack

An HfO₂ layer of half-thickness bs, centred at z = 0, lies between two SiO₂ layers. Each layer has a uniform field, and there is no free charge. Along +z the averaged potential φ jumps by d1 from SiO₂ into HfO₂ and by d2 from HfO₂ into SiO₂.

φ is read at z = ±ps in HfO₂ and at an inner and an outer pair of points in SiO₂, x apart on each side. The inner points lie at distance qs from the interface in the first theorem, from z = 0 in the second. The odd parts [φ(z) − φ(−z)]/2 are g1 (inner pair), g2 (outer pair) and g3 (HfO₂, z = ps).

lam is the slope of a tilt lam·z in φ. The fields −dφ/dz are e1 in HfO₂ and e2 in SiO₂, with independent standard errors a1 and a2. n counts repeated HfO₂/SiO₂ pairs.
-/

open Real

namespace PotentialStepsAndFieldsInA

/-- For a tilt lam·z, linear extrapolation from the two SiO₂ reading points to the interface gives lam·bs. -/
theorem tilt_extrapolated_to_interface (bs x lam qs : ℝ) (hbs : 0 < bs) (hx : 0 < x) (hlam : 0 < lam) (hqs : 0 < qs) :
    ((qs + x) * lam * (bs + qs) - qs * lam * (bs + qs + x)) / x = lam * bs := by
  field_simp
  ring

/-- For positive odd parts and fixed reading positions, the derivative with respect to bs of the loop sum d1 + d2, as estimated from the readings, is 2·(E_H − E_S). Here E_H = −g3/ps is the HfO₂ field and E_S = (g1 − g2)/x the SiO₂ field. -/
theorem deriv_loop_sum_wrt_half_thickness (bs x ps qs g1 g2 g3 : ℝ) (hbs : 0 < bs) (hx : 0 < x) (hps : 0 < ps) (hqs : 0 < qs)
    (hg1 : 0 < g1) (hg2 : 0 < g2) (hg3 : 0 < g3) :
    deriv (fun bs ↦ 2 * (((qs + x - bs) * g1 - (qs - bs) * g2) / x - bs * g3 / ps)) bs = 2 * ((-g3) / ps - (g1 - g2) / x) := by
  have hder : HasDerivAt (fun bs ↦ 2 * (((qs + x - bs) * g1 - (qs - bs) * g2) / x - bs * g3 / ps)) _ bs :=
    ((((((hasDerivAt_id' _).const_sub (qs + x)).mul_const g1).fun_sub (((hasDerivAt_id' _).const_sub qs).mul_const g2)).div_const x).fun_sub (((hasDerivAt_id' _).mul_const g3).div_const ps)).const_mul 2
  rw [hder.deriv]
  ring

/-- For positive fields, the first-order variance of the field ratio e2/e1 equals the squared ratio times the sum of the squared relative errors of the two fields. -/
theorem field_ratio_variance_eq_relative_errors (e1 e2 a1 a2 : ℝ) (he1 : 0 < e1) (he2 : 0 < e2) (ha1 : 0 < a1) (ha2 : 0 < a2) :
    (deriv (fun e2 ↦ e2 / e1) e2 * a2) ^ 2 + (deriv (fun e1 ↦ e2 / e1) e1 * a1) ^ 2 = (e2 / e1) ^ 2 * ((a2 / e2) ^ 2 + (a1 / e1) ^ 2) := by
  have hder1 : HasDerivAt (fun e2 ↦ e2 / e1) _ e2 :=
    (hasDerivAt_id' _).div_const e1
  have hder2 : HasDerivAt (fun e1 ↦ e2 / e1) _ e1 :=
    (hasDerivAt_const _ e2).fun_div (hasDerivAt_id' _) (by positivity)
  rw [hder1.deriv, hder2.deriv]
  field_simp
  ring

/-- For positive d1 and d2, the sum of n + 1 steps d1 and n steps d2 equals half the difference d1 − d2 plus n + 1/2 times the loop sum d1 + d2. -/
theorem multilayer_step_sum_eq_half_difference_add_loop_sums (d1 d2 n : ℝ) (hd1 : 0 < d1) (hd2 : 0 < d2) (hn : 0 < n) :
    (n + 1) * d1 + n * d2 = (d1 - d2) / 2 + (n + 1 / 2) * (d1 + d2) := by
  ring

end PotentialStepsAndFieldsInA
